import Mathlib

/-!
# Two algebraic steps towards Zamolodchikov's c-theorem and Cardy's sum rule

In a two-dimensional Euclidean field theory with translation and rotation invariance, let T be the spin-two component and Θ the trace of the stress tensor. With r = |z|, define F = z⁴⟨T(z)T(0)⟩, G = z³z̄⟨T(z)Θ(0)⟩, H = r⁴⟨Θ(z)Θ(0)⟩ and C = 2F − G − (3/8)H. A dot means r² d/dr². The real numbers g0, g1, h0, Fdot and Hdot stand for G, Ġ, H, Ḟ and Ḣ. Stress-tensor conservation gives two relations among them, taken as hypotheses.

Between conformal limits, the central charge drops by c_UV − c_IR = (3/2)∫H dr/r. For a perturbation t∫ε d²r of the action, with coupling t and a scalar field ε of scaling dimension x, the trace is Θ = 2πt(2 − x)ε. The variable y is the distance r, so d²r = 2πy dy.
-/

open Real

namespace TwoAlgebraicStepsTowardsZamolodchikovS

/-- If the conservation relations Ḟ = −(Ġ − 3G)/4 and Ḣ = 2H − 4(Ġ − G) hold, then the combination 2Ḟ − Ġ − (3/8)Ḣ, which is Ċ, equals −(3/4)H. -/
theorem c_function_rate_from_conservation_relations (g0 g1 h0 Fdot Hdot : ℝ) (eFdot : Fdot = (-(g1 - 3 * g0)) / 4)
    (eHdot : Hdot = 2 * h0 - 4 * (g1 - g0)) :
    2 * Fdot - g1 - 3 * Hdot / 8 = (-3) * h0 / 4 := by
  subst eHdot eFdot
  ring

/-- For positive distance y and positive coupling t, the factor (3/2)y³(2πt(2 − x))² that multiplies ⟨ε(z)ε(0)⟩ in (3/2)H/y equals the sum-rule weight 3πt²(2 − x)²y² times the factor 2πy of the area element. -/
theorem sum_rule_radial_weight_eq_area_weight (y t x : ℝ) (hy : 0 < y) (ht : 0 < t) :
    3 / 2 * y ^ 3 * (2 * π * t * (2 - x)) ^ 2 = 3 * π * t ^ 2 * (2 - x) ^ 2 * y ^ 2 * 2 * π * y := by
  ring

end TwoAlgebraicStepsTowardsZamolodchikovS
